import Mathlib

/-!
# Berry curvature and Hall conductivity of a massive Dirac valley

One valley and one spin species of a two-dimensional semiconductor are described by the massive Dirac Hamiltonian x_1 σ_x + x_2 σ_y + m σ_z, in units where ħv = 1, so that wave numbers are energies. Here x is the magnitude of the wave vector (x_1, x_2), m is half the band gap, and √(x² + m²) is the conduction-band energy measured from midgap.

For the Hall conductivity, the Fermi energy E, also measured from midgap, lies in the conduction band, and the carriers scatter from a weak, scalar, Gaussian disorder potential with zero correlation length at zero temperature. D stands for E² + 3m². Hall conductivities are in units of e²/h. The contributions of the non-crossing diagrams and of the diagrams with two crossed disorder lines are taken as given.
-/

open Real

namespace BerryCurvatureAndHallConductivityOf

/-- For the azimuthal Berry connection −(1 − m/√(x² + m²))/2 of the conduction band (the component along the polar angle of the wave vector), the derivative with respect to x, divided by x, equals the Berry curvature −m/(2(√(x² + m²))³). -/
theorem conduction_band_berry_curvature_from_connection (m x : ℝ) (hm : 0 < m) (hx : 0 < x) :
    deriv (fun x ↦ (-(1 - m / √(x ^ 2 + m ^ 2))) / 2) x / x = (-m) / (2 * (√(x ^ 2 + m ^ 2)) ^ 3) := by
  have hder : HasDerivAt (fun x ↦ (-(1 - m / √(x ^ 2 + m ^ 2))) / 2) _ x :=
    (((hasDerivAt_const _ m).fun_div ((((hasDerivAt_id' _).fun_pow 2).add_const (m ^ 2)).sqrt (by positivity)) (by positivity)).const_sub 1).fun_neg.div_const 2
  rw [hder.deriv]
  field_simp
  ring

/-- The non-crossing contribution −4Em(E² + m²)/D² and the crossed-line contribution 4Em(E² − m²)/D² add up to the Hall conductivity −8Em³/D². -/
theorem hall_conductivity_noncrossing_add_crossed (E m D : ℝ) (hE : 0 < E) (hm : 0 < m) (eD : D = E ^ 2 + 3 * m ^ 2) :
    (-4) * E * m * (E ^ 2 + m ^ 2) / D ^ 2 + 4 * E * m * (E ^ 2 - m ^ 2) / D ^ 2 = (-8) * E * m ^ 3 / D ^ 2 := by
  subst eD
  ring

end BerryCurvatureAndHallConductivityOf
